import Mathlib

/-!
# Surface and grain-boundary scattering in a thick metal film

Degenerate electrons (charge −e, spherical Fermi surface, unit direction (n_x, n_y, n_z)) respond linearly to a field E along x in a film 0<z<w. Grain boundaries normal to x give a direction-dependent relaxation length L; both surfaces reflect a fraction q specularly. The deviation from the Fermi function f₀(ε) is eE·n_x·psi·∂f₀/∂ε, and n = n_z > 0. With t = w/(L·n), the factor Bt enters the thickness average of psi, L[1−(1−q)Bt/t].

For a thick film (Bt ≈ 1), the resistivity relative to bulk is ρ/ρ₀ = 1/(y−a·w). Here and in the last theorem, w is the surface coefficient 3⟨n_x²|n_z|L²⟩/λ² instead of the thickness, y = 3⟨n_x²L⟩/λ is the relative conductivity with grain boundaries alone, and a = (1−q)λ/thickness is the surface-scattering parameter. λ is the bulk mean free path and ⟨·⟩ averages over directions.
-/

open Real

namespace SurfaceAndGrainBoundaryScatteringIn

/-- The profile psi = L[1 − (1 − q)·exp(−z/(L·n))/(1 − q·exp(−w/(L·n)))] across a film of thickness w satisfies the linearized Boltzmann equation n·∂psi/∂z + psi/L = 1. -/
theorem film_profile_solves_boltzmann_equation (z w L n q psi : ℝ) (hz : 0 < z) (hw : 0 < w) (hL : 0 < L) (hn : 0 < n) (hq : 0 < q)
    (hne : 1 - q * exp ((-w) / (L * n)) ≠ 0)
    (epsi : psi = L * (1 - (1 - q) * exp ((-z) / (L * n)) / (1 - q * exp ((-w) / (L * n))))) :
    n * deriv (fun z ↦ L * (1 - (1 - q) * exp ((-z) / (L * n)) / (1 - q * exp ((-w) / (L * n))))) z + psi / L = 1 := by
  subst epsi
  have hder : HasDerivAt (fun z ↦ L * (1 - (1 - q) * exp ((-z) / (L * n)) / (1 - q * exp ((-w) / (L * n))))) _ z :=
    (((((hasDerivAt_id' _).fun_neg.div_const (L * n)).exp.const_mul (1 - q)).div_const (1 - q * exp ((-w) / (L * n)))).const_sub 1).const_mul L
  rw [hder.deriv]
  field_simp
  ring

/-- The factor Bt = (1 − exp(−t))/(1 − q·exp(−t)) differs from its thick-film value 1 by 1 − Bt = (1 − q)·exp(−t)/(1 − q·exp(−t)). -/
theorem thickness_factor_deviation_from_one (t q Bt : ℝ) (ht : 0 < t) (hq : 0 < q) (hne : 1 - q * exp (-t) ≠ 0)
    (eBt : Bt = (1 - exp (-t)) / (1 - q * exp (-t))) :
    1 - Bt = exp (-t) * (1 - q) / (1 - q * exp (-t)) := by
  subst eBt
  grind

/-- The derivative of the relative resistivity 1/(y − a·w) with respect to the surface-scattering parameter a, at a = 0, is w/y²: the surface coefficient divided by the square of the relative conductivity with grain boundaries alone. -/
theorem resistivity_slope_in_surface_parameter (w y : ℝ) (hw : 0 < w) (hy : 0 < y) (hne : y - 0 * w ≠ 0) :
    deriv (fun a ↦ 1 / (y - a * w)) 0 = w / y ^ 2 := by
  have hder : HasDerivAt (fun a ↦ 1 / (y - a * w)) _ 0 :=
    (hasDerivAt_const _ 1).fun_div (((hasDerivAt_id' _).mul_const w).const_sub y) (by positivity)
  rw [hder.deriv]
  ring

end SurfaceAndGrainBoundaryScatteringIn
